import Mathlib

/-!
# Algebraic identities for bounding the modal resistances of a heated slab

A slab with constant conductivity and heat capacity is heated uniformly on one face, held isothermal on the opposite face and adiabatic at its side walls. Its thermal modes are numbered n = 1, 2, 3, …, and mode n contributes the resistance Rₙ = (2R/π²)/(n − 1/2)² to the temperature rise of the heated face per watt, where R is the steady thermal resistance of the slab. The two identities below serve to enclose 1/(n − 1/2)² for n ≥ 2 between differences that telescope when summed over modes. The positive real number y stands for the mode number n in the first theorem and for n − 1 in the second.
-/

open Real

namespace AlgebraicIdentitiesForBoundingTheModal

/-- For mode number y, the square (y − 1/2)², to which the modal resistance is inversely proportional, exceeds the product y(y − 1) by exactly 1/4. -/
theorem sq_mode_number_sub_half_exceeds_product_by_quarter (y : ℝ) (hy : 0 < y) :
    (y - 1 / 2) ^ 2 - y * (y - 1) = 1 / 4 := by
  ring

/-- For the mode numbered y + 1, the telescoping difference between the reciprocals of y + 1/2 and y + 3/2 equals the reciprocal of their product. -/
theorem telescoping_difference_eq_inverse_product (y : ℝ) (hy : 0 < y) :
    1 / (y + 1 / 2) - 1 / (y + 3 / 2) = 1 / ((y + 1 / 2) * (y + 3 / 2)) := by
  field_simp
  ring

end AlgebraicIdentitiesForBoundingTheModal
